import Mathlib

/-!
# Silicon transport through SiX₂ between a hot and a cold zone

Silicon tetrahalide vapour takes up silicon in a hot zone by SiX₄(g) + Si(s) ⇌ 2 SiX₂(g), where X is a halogen, and deposits silicon in a colder zone by the reverse reaction. The gas is ideal and contains only SiX₄ and SiX₂, silicon is a pure solid, and equilibrium is reached in each zone at the same total pressure P. The equilibrium constant is K = p(SiX₂)²/p(SiX₄), a pressure. Per mole of SiX₄ fed, the reacted fraction is 1/√(1 + 4P/K), and the silicon yield in moles is the hot-zone fraction minus the cold-zone fraction.

The reacted fractions in the hot and cold zones are s and t, and the equilibrium constants there are a and b. Ks is the equilibrium constant when a single equilibrium is considered.
-/

open Real

namespace SiliconTransportThroughSixBetweenA

/-- The difference between the hot and cold zones in half the mole fraction of SiX₂ equals the difference of the reacted fractions, s − t, divided by (1 + s)(1 + t). -/
theorem half_mole_fraction_difference_eq_reacted_fraction_difference_div (s t : ℝ) (hs : 0 < s) (ht : 0 < t) :
    s / (1 + s) - t / (1 + t) = (s - t) / ((1 + s) * (1 + t)) := by
  field_simp
  ring

/-- The derivative of the silicon yield with respect to total pressure, taken at zero pressure, is 2(1/b − 1/a). -/
theorem deriv_silicon_yield_at_zero_pressure (a b : ℝ) (ha : 0 < a) (hb : 0 < b) (hne : √(1 + 4 * 0 / a) ≠ 0)
    (hne1 : √(1 + 4 * 0 / b) ≠ 0) :
    deriv (fun P ↦ 1 / √(1 + 4 * P / a) - 1 / √(1 + 4 * P / b)) 0 = 2 * (1 / b - 1 / a) := by
  have hder : HasDerivAt (fun P ↦ 1 / √(1 + 4 * P / a) - 1 / √(1 + 4 * P / b)) _ 0 :=
    ((hasDerivAt_const _ 1).fun_div (((((hasDerivAt_id' _).const_mul 4).div_const a).const_add 1).sqrt (by positivity)) (by positivity)).fun_sub ((hasDerivAt_const _ 1).fun_div (((((hasDerivAt_id' _).const_mul 4).div_const b).const_add 1).sqrt (by positivity)) (by positivity))
  rw [hder.deriv]
  simp
  ring

/-- At fixed total pressure, the equilibrium constant times the derivative of the reacted fraction with respect to that constant is (2P/Ks)(1 + 4P/Ks)^(−3/2). -/
theorem equilibrium_constant_mul_deriv_reacted_fraction (Ks P : ℝ) (hKs : 0 < Ks) (hP : 0 < P) :
    Ks * deriv (fun Ks ↦ 1 / √(1 + 4 * P / Ks)) Ks = 2 * P / Ks * (1 / (√(1 + 4 * P / Ks)) ^ 3) := by
  have hder : HasDerivAt (fun Ks ↦ 1 / √(1 + 4 * P / Ks)) _ Ks :=
    (hasDerivAt_const _ 1).fun_div ((((hasDerivAt_const _ (4 * P)).fun_div (hasDerivAt_id' _) (by positivity)).const_add 1).sqrt (by positivity)) (by positivity)
  rw [hder.deriv]
  field_simp
  ring

end SiliconTransportThroughSixBetweenA
